import Mathlib

/-!
# Thermodynamics of the ħ² correction in the one-component plasma

Nonrelativistic point protons with Boltzmann statistics move in a rigid uniform neutralising background, which stays uniform and neutral under compression. The Wigner–Kirkwood expansion and Poisson's equation give the ħ² term of the free energy per proton as δf = k_B·T·η²/24, where η = ħω_p/(k_B·T) and ω_p is the plasma frequency. The theorems take this expression as given and compute its derivatives.

Here mass is the proton mass m, hb is ħ, As is the Coulomb constant A = e²/(4πε₀), ns is the number density n, Ts is the temperature T, and ks is Boltzmann's constant k_B; all are positive. With ω_p² = 4πAn/m, eta2s is η² = 4πħ²An/(m·k_B²·T²), and fs is δf = 4πħ²An/(24·m·k_B·T). Each derivative holds the other parameters fixed.
-/

open Real

namespace ThermodynamicsOfTheCorrectionInThe

/-- The correction to the internal energy per proton, δf − T·∂δf/∂T at fixed density, equals k_B·T·η²/12. -/
theorem internal_energy_correction (mass hb As ns Ts ks eta2s fs : ℝ) (hmass : 0 < mass) (hhb : 0 < hb) (hAs : 0 < As)
    (hns : 0 < ns) (hTs : 0 < Ts) (hks : 0 < ks)
    (eeta2s : eta2s = hb ^ 2 * 4 * π * As * ns / (mass * ks ^ 2 * Ts ^ 2))
    (efs : fs = hb ^ 2 * 4 * π * As * ns / (24 * mass * ks * Ts)) :
    fs - Ts * deriv (fun Ts ↦ hb ^ 2 * 4 * π * As * ns / (24 * mass * ks * Ts)) Ts = ks * Ts * eta2s / 12 := by
  subst efs eeta2s
  have hder : HasDerivAt (fun Ts ↦ hb ^ 2 * 4 * π * As * ns / (24 * mass * ks * Ts)) _ Ts :=
    (hasDerivAt_const _ (hb ^ 2 * 4 * π * As * ns)).fun_div ((hasDerivAt_id' _).const_mul (24 * mass * ks)) (by positivity)
  rw [hder.deriv]
  field_simp
  ring

/-- The correction to the entropy per proton, −∂δf/∂T at fixed density, equals k_B·η²/24. -/
theorem entropy_correction (mass hb As ns Ts ks eta2s : ℝ) (hmass : 0 < mass) (hhb : 0 < hb) (hAs : 0 < As)
    (hns : 0 < ns) (hTs : 0 < Ts) (hks : 0 < ks)
    (eeta2s : eta2s = hb ^ 2 * 4 * π * As * ns / (mass * ks ^ 2 * Ts ^ 2)) :
    -deriv (fun Ts ↦ hb ^ 2 * 4 * π * As * ns / (24 * mass * ks * Ts)) Ts = ks * eta2s / 24 := by
  subst eeta2s
  have hder : HasDerivAt (fun Ts ↦ hb ^ 2 * 4 * π * As * ns / (24 * mass * ks * Ts)) _ Ts :=
    (hasDerivAt_const _ (hb ^ 2 * 4 * π * As * ns)).fun_div ((hasDerivAt_id' _).const_mul (24 * mass * ks)) (by positivity)
  rw [hder.deriv]
  field_simp
  ring

/-- The correction to the pressure, n²·∂δf/∂n at fixed temperature, equals n·δf. -/
theorem pressure_correction_eq_density_mul_free_energy_correction (mass hb As ns Ts ks fs : ℝ) (hmass : 0 < mass) (hhb : 0 < hb) (hAs : 0 < As)
    (hns : 0 < ns) (hTs : 0 < Ts) (hks : 0 < ks)
    (efs : fs = hb ^ 2 * 4 * π * As * ns / (24 * mass * ks * Ts)) :
    ns ^ 2 * deriv (fun ns ↦ hb ^ 2 * 4 * π * As * ns / (24 * mass * ks * Ts)) ns = ns * fs := by
  subst efs
  have hder : HasDerivAt (fun ns ↦ hb ^ 2 * 4 * π * As * ns / (24 * mass * ks * Ts)) _ ns :=
    ((hasDerivAt_id' _).const_mul (hb ^ 2 * 4 * π * As)).div_const (24 * mass * ks * Ts)
  rw [hder.deriv]
  ring

/-- The correction to the potential energy per proton, A·∂δf/∂A, equals δf. -/
theorem potential_energy_correction_eq_free_energy_correction (mass hb As ns Ts ks fs : ℝ) (hmass : 0 < mass) (hhb : 0 < hb) (hAs : 0 < As)
    (hns : 0 < ns) (hTs : 0 < Ts) (hks : 0 < ks)
    (efs : fs = hb ^ 2 * 4 * π * As * ns / (24 * mass * ks * Ts)) :
    As * deriv (fun As ↦ hb ^ 2 * 4 * π * As * ns / (24 * mass * ks * Ts)) As = fs := by
  subst efs
  have hder : HasDerivAt (fun As ↦ hb ^ 2 * 4 * π * As * ns / (24 * mass * ks * Ts)) _ As :=
    (((hasDerivAt_id' _).const_mul (hb ^ 2 * 4 * π)).mul_const ns).div_const (24 * mass * ks * Ts)
  rw [hder.deriv]
  ring

end ThermodynamicsOfTheCorrectionInThe
